import Mathlib

/-!
# Survival of neutral atoms crossing a plasma slab

Vapour atoms with a half-Maxwellian velocity distribution enter a uniform plasma slab of thickness L. They fly straight at constant velocity until they are ionised, at a rate ν independent of their velocity, and ions do not return to the neutral flux.

With the thermal speed v_T = √(2k_BT/m) and a = νL/v_T, the fraction of the incoming neutral flux that leaves as neutrals is S = ∫ 2w exp(−w² − a/w) dw over w > 0. Here w is the velocity component normal to the slab, divided by v_T.

The symbol u stands for (a/2)^(1/3), so a = 2u³. The shifted velocity is s = w − u, and q = 1/u. In these variables S = 2u exp(−3u²) ∫ g ds over s > −u, with the rescaled integrand g = (1 + qs) exp(−s²(1 + 2/(1 + qs))).
-/

open Real

namespace SurvivalOfNeutralAtomsCrossingA

/-- For positive w and u, the difference between w² + a/w, with a = 2u³, and 3u² equals (w − u)²(w + 2u)/w. -/
theorem survival_exponent_sub_three_u_sq (w u : ℝ) (hw : 0 < w) (hu : 0 < u) :
    w ^ 2 + 2 * u ^ 3 / w - 3 * u ^ 2 = (w - u) ^ 2 * (w + 2 * u) / w := by
  field_simp
  ring

/-- The rescaled integrand g divided by the Gaussian exp(−3s²) has the derivative s + 2s³ with respect to q at q = 0, with s held fixed. -/
theorem deriv_rescaled_integrand_over_gaussian_at_zero (s : ℝ) (hne : 1 + 0 * s ≠ 0) :
    deriv (fun q ↦ (1 + q * s) * exp (3 * s ^ 2 - s ^ 2 * (1 + 2 / (1 + q * s)))) 0 = s + 2 * s ^ 3 := by
  have hder : HasDerivAt (fun q ↦ (1 + q * s) * exp (3 * s ^ 2 - s ^ 2 * (1 + 2 / (1 + q * s)))) _ 0 :=
    (((hasDerivAt_id' _).mul_const s).const_add 1).fun_mul (((((hasDerivAt_const _ 2).fun_div (((hasDerivAt_id' _).mul_const s).const_add 1) (by positivity)).const_add 1).const_mul (s ^ 2)).const_sub (3 * s ^ 2)).exp
  rw [hder.deriv]
  simp only [Real.exp_add, Real.exp_sub, Real.exp_neg]
  field_simp
  ring

end SurvivalOfNeutralAtomsCrossingA
